import Mathlib

/-!
# Rumin's kinetic energy bound for power-law and relativistic dispersion

Fermions with density n, occupations between 0 and 1, and an increasing, continuously differentiable dispersion ε with ε(0) = 0 have kinetic energy at least the spatial integral of f(n) = n ∫ ε′(k) [1 − (k/k_F)^(d/2)]² dk. Here k runs from 0 to the local Fermi momentum k_F, and d is the spatial dimension. Hartree atomic units are used, and p is the magnitude of the momentum.

For a power law ε(p) = p^s with exponent s, expanding the square and integrating term by term gives f(n) = n k_F^s [1 − 4s/(2s + d) + s/(s + d)]. The Thomas–Fermi energy density of a filled Fermi sphere is n k_F^s · d/(s + d).

The relativistic dispersion is ε(p) = (√(1 + b p²) − 1)/b, where b = α² is the square of the fine-structure constant. Its derivative is the weight ε′ in f(n).
-/

open Real

namespace RuminSKineticEnergyBoundFor

/-- For positive exponent s and dimension d, the coefficient 1 − 4s/(2s + d) + s/(s + d) in the power-law bound equals d/(2s + d) times the Thomas–Fermi coefficient d/(s + d). -/
theorem power_law_coefficient_eq_factor_mul_thomas_fermi (s d : ℝ) (hs : 0 < s) (hd : 0 < d) :
    1 - 4 * s / (2 * s + d) + s / (s + d) = d / (2 * s + d) * (d / (s + d)) := by
  field_simp
  ring

/-- For p > 0 and b > 0, the derivative of the relativistic dispersion (√(1 + b p²) − 1)/b with respect to the momentum p is p/√(1 + b p²). -/
theorem deriv_relativistic_dispersion (p b : ℝ) (hp : 0 < p) (hb : 0 < b) :
    deriv (fun p ↦ (√(1 + b * p ^ 2) - 1) / b) p = p / √(1 + b * p ^ 2) := by
  have hder : HasDerivAt (fun p ↦ (√(1 + b * p ^ 2) - 1) / b) _ p :=
    ((((((hasDerivAt_id' _).fun_pow 2).const_mul b).const_add 1).sqrt (by positivity)).sub_const 1).div_const b
  rw [hder.deriv]
  field_simp
  ring

end RuminSKineticEnergyBoundFor
